import Mathlib

/-!
# Drain turn-on voltage of an unselected floating-gate cell

An unselected n-channel NOR cell has its drain on the bit line and its control gate, source and body grounded. Its floating gate couples to control gate, drain, source and body through constant capacitances cp, cd, cs, cb, with sum ct. The channel is lumped with the body; built-in offsets and drain-induced barrier lowering are neglected. For stored charge q (negative for excess electrons), control-gate voltage vg and drain voltage vd, the floating-gate potential is vfg = (q + cp·vg + cd·vd)/ct. The cell is on when vfg reaches or exceeds the floating-gate threshold vf. The control-gate threshold vt is the control-gate voltage giving turn-on at zero drain voltage; the corresponding stored charge is qs = ct·vf − cp·vt. Also, w denotes a drain (bit-line) voltage. The capacitances and vg, vd, vf, vt, w are positive; grounded terminals appear as 0.
-/

open Real

namespace DrainTurnOnVoltageOfAn

/-- With source and body grounded and the floating gate at vfg = (q + cp·vg + cd·vd)/ct, the charges on the four capacitances add up to the stored charge q. -/
theorem floating_gate_potential_satisfies_charge_balance (cp cd cs cb vg vd q ct vfg : ℝ) (hcp : 0 < cp) (hcd : 0 < cd) (hcs : 0 < cs)
    (hcb : 0 < cb) (hvg : 0 < vg) (hvd : 0 < vd) (ect : ct = cp + cd + cs + cb)
    (evfg : vfg = (q + cp * vg + cd * vd) / ct) :
    cp * (vfg - vg) + cd * (vfg - vd) + (cs + cb) * vfg = q := by
  subst evfg ect
  field_simp
  ring

/-- A control-gate voltage cd·w/cp with the drain grounded gives the same floating-gate potential as a drain voltage w with the control gate grounded. -/
theorem drain_voltage_equivalent_to_control_gate_voltage (cp cd cs cb w q : ℝ) (hcp : 0 < cp) (hcd : 0 < cd) (hcs : 0 < cs) (hcb : 0 < cb)
    (hw : 0 < w) :
    (q + cp * (cd * w / cp) + cd * 0) / (cp + cd + cs + cb) = (q + cp * 0 + cd * w) / (cp + cd + cs + cb) := by
  field_simp
  ring

/-- The ratio −(∂vfg/∂q)/(∂vfg/∂vd), which expresses the slope of drain voltage against stored charge at fixed floating-gate potential, equals −1/cd. -/
theorem drain_voltage_charge_slope_at_fixed_floating_gate_potential (cp cd cs cb vg vd q : ℝ) (hcp : 0 < cp) (hcd : 0 < cd) (hcs : 0 < cs) (hcb : 0 < cb)
    (hvg : 0 < vg) (hvd : 0 < vd)
    (hne : deriv (fun vd ↦ (q + cp * vg + cd * vd) / (cp + cd + cs + cb)) vd ≠ 0) :
    (-deriv (fun q ↦ (q + cp * vg + cd * vd) / (cp + cd + cs + cb)) q) / deriv (fun vd ↦ (q + cp * vg + cd * vd) / (cp + cd + cs + cb)) vd = (-1) / cd := by
  have hder1 : HasDerivAt (fun q ↦ (q + cp * vg + cd * vd) / (cp + cd + cs + cb)) _ q :=
    (((hasDerivAt_id' _).add_const (cp * vg)).add_const (cd * vd)).div_const (cp + cd + cs + cb)
  have hder2 : HasDerivAt (fun vd ↦ (q + cp * vg + cd * vd) / (cp + cd + cs + cb)) _ vd :=
    (((hasDerivAt_id' _).const_mul cd).const_add (q + cp * vg)).div_const (cp + cd + cs + cb)
  rw [hder1.deriv, hder2.deriv]
  field_simp

/-- With stored charge qs and the control gate grounded, take the drain voltage vf·cp/cd, obtained by wrongly equating the equivalent control-gate voltage to vf. The floating-gate potential minus its threshold is then (cp/ct)·(vf − vt). -/
theorem floating_gate_offset_at_wrong_turn_on_voltage (cp cd cs cb vf vt ct qs : ℝ) (hcp : 0 < cp) (hcd : 0 < cd) (hcs : 0 < cs) (hcb : 0 < cb)
    (hvf : 0 < vf) (hvt : 0 < vt) (ect : ct = cp + cd + cs + cb)
    (eqs : qs = ct * vf - cp * vt) :
    (qs + cp * 0 + cd * (vf * cp / cd)) / (cp + cd + cs + cb) - vf = cp / ct * (vf - vt) := by
  subst eqs ect
  field_simp
  ring

/-- With stored charge qs and the control gate grounded, the drain voltage vt·cp/cd puts the floating gate exactly at its threshold vf. -/
theorem floating_gate_at_threshold_at_drain_turn_on_voltage (cp cd cs cb vf vt ct qs : ℝ) (hcp : 0 < cp) (hcd : 0 < cd) (hcs : 0 < cs) (hcb : 0 < cb)
    (hvf : 0 < vf) (hvt : 0 < vt) (ect : ct = cp + cd + cs + cb)
    (eqs : qs = ct * vf - cp * vt) :
    (qs + cp * 0 + cd * (vt * cp / cd)) / (cp + cd + cs + cb) = vf := by
  subst eqs ect
  field_simp
  ring

/-- The drain turn-on voltage vt·cp/cd, with vt = (ct·vf − q)/cp, has derivative −1/cd with respect to the stored charge q. -/
theorem drain_turn_on_voltage_derivative_in_charge (cp cd cs cb vf q : ℝ) (hcp : 0 < cp) (hcd : 0 < cd) (hcs : 0 < cs) (hcb : 0 < cb)
    (hvf : 0 < vf) :
    deriv (fun q ↦ ((cp + cd + cs + cb) * vf - q) / cp * cp / cd) q = (-1) / cd := by
  have hder : HasDerivAt (fun q ↦ ((cp + cd + cs + cb) * vf - q) / cp * cp / cd) _ q :=
    ((((hasDerivAt_id' _).const_sub ((cp + cd + cs + cb) * vf)).div_const cp).mul_const cp).div_const cd
  rw [hder.deriv]
  field_simp

/-- The drain turn-on voltage vt·cp/cd minus the wrong value vf·cp/cd is the sum of a capacitive-divider term (ct − cp)·vf/cd and a stored-charge term −qs/cd. -/
theorem turn_on_voltage_error_splits_into_divider_and_charge_terms (cp cd cs cb vf vt ct qs : ℝ) (hcp : 0 < cp) (hcd : 0 < cd) (hcs : 0 < cs) (hcb : 0 < cb)
    (hvf : 0 < vf) (hvt : 0 < vt) (ect : ct = cp + cd + cs + cb)
    (eqs : qs = ct * vf - cp * vt) :
    vt * cp / cd - vf * cp / cd = (ct - cp) * vf / cd - qs / cd := by
  subst eqs ect
  ring

/-- If the stored charge corresponds to the control-gate threshold cd·w/cp, then with the control gate grounded and the drain at the bit-line voltage w, the floating gate sits exactly at its threshold vf. -/
theorem floating_gate_at_threshold_for_limiting_control_gate_threshold (cp cd cs cb vf w ct : ℝ) (hcp : 0 < cp) (hcd : 0 < cd) (hcs : 0 < cs) (hcb : 0 < cb)
    (hvf : 0 < vf) (hw : 0 < w) (ect : ct = cp + cd + cs + cb) :
    (ct * vf - cp * (cd * w / cp) + cp * 0 + cd * w) / (cp + cd + cs + cb) = vf := by
  subst ect
  field_simp
  ring

end DrainTurnOnVoltageOfAn
